import Mathlib

/-!
# Site conversion by radicals from a row of wires: rate law and harmonic-mean rule

A row of parallel, equally emitting wires sends radicals at a steady rate onto a flat substrate with an adsorbed nickel precursor. A radical converts a precursor site, and a converted site reacts no further. At a fixed point, z is the time since the start of the pulse and kk is the conversion cross section times the radical flux.

After a pulse, each point has the value y = −ln(1 − θ), where θ is the converted fraction. Here a is y beneath a wire and b is y midway between two wires. For radicals coming directly from the wires, the model makes y at a quarter of the wire spacing the harmonic mean 2ab/(a + b). A uniform background of returning radicals adds the same amount bb to every y. The mean of the outer two values, background included, is av = (a + b)/2, and hd = (a − b)/2 is half their difference.
-/

open Real

namespace SiteConversionByRadicalsFromA

/-- The converted fraction 1 − exp(−kk·z) grows in time at a rate equal to kk times the unconverted fraction. -/
theorem deriv_converted_fraction_eq_rate_mul_unconverted (z kk : ℝ) (hz : 0 < z) (hkk : 0 < kk) :
    deriv (fun z ↦ 1 - exp ((-kk) * z)) z = kk * (1 - (1 - exp ((-kk) * z))) := by
  have hder : HasDerivAt (fun z ↦ 1 - exp ((-kk) * z)) _ z :=
    ((hasDerivAt_id' _).const_mul (-kk)).exp.const_sub 1
  rw [hder.deriv]
  ring

/-- The derivative of the harmonic mean of a and b with respect to a, the value beneath a wire, is 2b²/(a + b)². -/
theorem deriv_harmonic_mean_wrt_value_beneath_wire (a b : ℝ) (ha : 0 < a) (hb : 0 < b) :
    deriv (fun a ↦ 2 * a * b / (a + b)) a = 2 * b ^ 2 / (a + b) ^ 2 := by
  have hder : HasDerivAt (fun a ↦ 2 * a * b / (a + b)) _ a :=
    (((hasDerivAt_id' _).const_mul 2).mul_const b).fun_div ((hasDerivAt_id' _).add_const b) (by positivity)
  rw [hder.deriv]
  ring

/-- The derivative of the harmonic mean of a and b with respect to b, the value midway between wires, is 2a²/(a + b)². -/
theorem deriv_harmonic_mean_wrt_midway_value (a b : ℝ) (ha : 0 < a) (hb : 0 < b) :
    deriv (fun b ↦ 2 * a * b / (a + b)) b = 2 * a ^ 2 / (a + b) ^ 2 := by
  have hder : HasDerivAt (fun b ↦ 2 * a * b / (a + b)) _ b :=
    ((hasDerivAt_id' _).const_mul (2 * a)).fun_div ((hasDerivAt_id' _).const_add a) (by positivity)
  rw [hder.deriv]
  ring

/-- Take the harmonic mean of the two outer values without their background, add the background bb, and subtract the harmonic mean of the outer values with background included. The result is −hd²·bb/(av·(av − bb)). -/
theorem harmonic_mean_residual_from_uniform_background (av hd bb : ℝ) (hav : 0 < av) (hhd : 0 < hd) (hbb : 0 < bb) (hne : 2 * (av - bb) ≠ 0)
    (hne1 : av * (av - bb) ≠ 0) :
    2 * (av - bb + hd) * (av - bb - hd) / (2 * (av - bb)) + bb - (av ^ 2 - hd ^ 2) / av = (-hd ^ 2) * bb / (av * (av - bb)) := by
  grind

end SiteConversionByRadicalsFromA
